import Mathlib

/-!
# Growth of a line silicide: Wagner's integrated coefficient and the growth laws

A silicide of fixed composition grows isothermally between pure metal (position u = 0) and pure silicon (u = x, the layer thickness). Its metal fraction is n, its silicon fraction 1 − n; dm and ds are the constant metal and silicon diffusivities. G is the magnitude of the formation free energy per atom divided by kT. With interfaces in equilibrium and uniform, uncoupled fluxes, the chemical potentials in units of kT are μ_M = −G·u/(n·x) and μ_Si = −G·(1 − u/x)/(1 − n). The fluxes per atomic density are j_M = −n·dm·∂μ_M/∂u and j_Si = −(1 − n)·ds·∂μ_Si/∂u; the growth rate is j_M/n − j_Si/(1 − n). Further, t is time and kk = G·(dm/n + ds/(1 − n)) the parabolic rate constant. Interface reactions, when included, consume the fraction (dx/dt)/v of the driving force, with v a constant speed; el = kk/v is the crossover thickness.
-/

open Real

namespace GrowthOfALineSilicideWagner

/-- For the linear chemical potential profiles, n·(1 − n)·x times the growth rate j_M/n − j_Si/(1 − n) equals G·((1 − n)·dm + n·ds), the expression for Wagner's integrated diffusion coefficient. -/
theorem integrated_coefficient_from_fluxes (x u G dm ds n : ℝ) (hx : 0 < x) (hu : 0 < u) (hG : 0 < G) (hdm : 0 < dm) (hds : 0 < ds)
    (hn : 0 < n) (hne : 1 - n ≠ 0) :
    n * (1 - n) * x * ((-n) * dm * deriv (fun u ↦ (-G) * u / (n * x)) u / n - (-(1 - n)) * ds * deriv (fun u ↦ (-G) * (1 - u / x) / (1 - n)) u / (1 - n)) = G * ((1 - n) * dm + n * ds) := by
  have hder1 : HasDerivAt (fun u ↦ (-G) * u / (n * x)) _ u :=
    ((hasDerivAt_id' _).const_mul (-G)).div_const (n * x)
  have hder2 : HasDerivAt (fun u ↦ (-G) * (1 - u / x) / (1 - n)) _ u :=
    ((((hasDerivAt_id' _).div_const x).const_sub 1).const_mul (-G)).div_const (1 - n)
  rw [hder1.deriv, hder2.deriv]
  field_simp
  ring

/-- For t > 0, the thickness x = √(2·kk·t) satisfies the diffusion-controlled growth equation x·dx/dt = kk. -/
theorem parabolic_law_solves_diffusion_growth_equation (t kk : ℝ) (ht : 0 < t) (hkk : 0 < kk) :
    √(2 * kk * t) * deriv (fun t ↦ √(2 * kk * t)) t = kk := by
  have hder : HasDerivAt (fun t ↦ √(2 * kk * t)) _ t :=
    ((hasDerivAt_id' _).const_mul (2 * kk)).sqrt (by positivity)
  rw [hder.deriv]
  field_simp

/-- For t > 0, the thickness x = √(el² + 2·kk·t) − el satisfies the growth equation with interface reactions, x·dx/dt = kk·(1 − (dx/dt)/v), where v = kk/el. -/
theorem linear_parabolic_law_solves_growth_equation_with_interface_reaction (t kk el : ℝ) (ht : 0 < t) (hkk : 0 < kk) (hel : 0 < el) :
    (√(el ^ 2 + 2 * kk * t) - el) * deriv (fun t ↦ √(el ^ 2 + 2 * kk * t) - el) t = kk * (1 - deriv (fun t ↦ √(el ^ 2 + 2 * kk * t) - el) t * el / kk) := by
  have hder : HasDerivAt (fun t ↦ √(el ^ 2 + 2 * kk * t) - el) _ t :=
    ((((hasDerivAt_id' _).const_mul (2 * kk)).const_add (el ^ 2)).sqrt (by positivity)).sub_const el
  rw [hder.deriv]
  field_simp

end GrowthOfALineSilicideWagner
